import Mathlib

/-!
# Double-well ground-state series and the transmon quantisation condition

Both systems obey ψ″ = (p²/g² − 2E/g)ψ, with energy E and small coupling g; series are assumed Borel summable.

For the double well, p = x(1−x), gs is g, and perturbation theory gives E = B − g(3B²+1/4) − g²(17B³+19B/4) + O(g³), with B = N+1/2 for level N.

For the transmon, p = 2sin(x/2). In the barrier, the even and odd solutions are P^(−1/2)[(a±1)e^(−S) + b·e^S], where P = dS/dx. The variables aa and bb stand for the connection coefficients a (physically a phase factor) and b. At the barrier top x = π, where dP/dx = 0, XX is e^(−S), pse and pso are the even and odd solutions times √P, and dpse and dpso are their x-derivatives divided by √P. The boundary condition with offset charge n_g reads cos(2πn_g) = (pse·dpso + dpse·pso)/(pse·dpso − dpse·pso).
-/

open Real

namespace DoubleWellGroundStateSeriesAnd

/-- At B = 1/2, the double-well perturbation series for the energy, truncated at second order in the coupling gs, equals 1/2 − gs − (9/2)gs². -/
theorem double_well_ground_energy_to_second_order (gs : ℝ) (hgs : 0 < gs) :
    1 / 2 - gs * (3 * (1 / 2) ^ 2 + 1 / 4) - gs ^ 2 * (17 * (1 / 2) ^ 3 + 19 * (1 / 2) / 4) = 1 / 2 - gs - 9 * gs ^ 2 / 2 := by
  ring

/-- For positive real aa, bb and XX, and even and odd solutions of the barrier form with nonzero Wronskian, the ratio (pse·dpso + dpse·pso)/(pse·dpso − dpse·pso) at the barrier top equals bb/(2XX²) + (1 − aa²)XX²/(2bb). -/
theorem transmon_wronskian_ratio_at_barrier_top (aa bb XX dpse dpso pse pso : ℝ) (haa : 0 < aa) (hbb : 0 < bb) (hXX : 0 < XX)
    (hne : pse * dpso - dpse * pso ≠ 0) (edpse : dpse = (-(aa + 1)) * XX + bb / XX)
    (edpso : dpso = (-(aa - 1)) * XX + bb / XX) (epse : pse = (aa + 1) * XX + bb / XX)
    (epso : pso = (aa - 1) * XX + bb / XX) :
    (pse * dpso + dpse * pso) / (pse * dpso - dpse * pso) = bb / (2 * XX ^ 2) + (1 - aa ^ 2) * XX ^ 2 / (2 * bb) := by
  subst epso epse edpso edpse
  grind

end DoubleWellGroundStateSeriesAnd
